import Mathlib

/-!
# Algebra of intensity statistics and detwinning for a two-domain merohedral twin

A twinned crystal has two non-interfering, kinematically scattering domains with volume fractions 1−al and al. Twin-related reflections with untwinned intensities x and y are observed as I₁ = (1−al)·x + al·y and I₂ = al·x + (1−al)·y. Untwinned intensities are independent and exponentially distributed (acentric Wilson statistics). The symbol dl means 1−2·al, and alp is a trial twin fraction for detwinning.

For two independent neighbouring reflections of equal mean intensity, L = (I−I′)/(I+I′); t is a threshold for L or |L|, and v = t². Q(m,mq) = s·mq/(m+s·mq), with s = (1+t)/(1−t), is the probability that an exponential variable of mean m is below s times an independent one of mean mq. The cumulative distribution of |L| is C(t) = t + t(1−t²)(1−dl²)/[2(1−dl²t²)]. The probability and moment formulas are taken as given; the theorems prove algebraic steps.
-/

open Real

namespace AlgebraOfIntensityStatisticsAndDetwinning

/-- The product of the two volume fractions equals (1 − dl²)/4, where dl = 1 − 2·al. -/
theorem product_of_domain_fractions (al : ℝ) (hal : 0 < al) :
    al * (1 - al) = (1 - (1 - 2 * al) ^ 2) / 4 := by
  ring

/-- The squares of the two volume fractions add up to (1 + dl²)/2, where dl = 1 − 2·al. -/
theorem sum_of_squared_domain_fractions (al : ℝ) (hal : 0 < al) :
    (1 - al) ^ 2 + al ^ 2 = (1 + (1 - 2 * al) ^ 2) / 2 := by
  ring

/-- The expression 2(1 − al + al²) for the moment ratio ⟨I²⟩/⟨I⟩² of an observed intensity equals (3 + dl²)/2, where dl = 1 − 2·al. -/
theorem second_moment_ratio_in_terms_of_dl (al : ℝ) (hal : 0 < al) :
    2 * (1 - al + al ^ 2) = (3 + (1 - 2 * al) ^ 2) / 2 := by
  ring

/-- For positive m, mq and t and nonzero denominators, inserting s = (1 + t)/(1 − t) turns Q(m, mq) into mq(1 + t)/[m(1 − t) + mq(1 + t)]. -/
theorem exponential_pair_probability_in_terms_of_threshold (m mq t : ℝ) (hm : 0 < m) (hmq : 0 < mq) (ht : 0 < t)
    (hne : m + (1 + t) / (1 - t) * mq ≠ 0) (hne1 : 1 - t ≠ 0)
    (hne2 : m * (1 - t) + mq * (1 + t) ≠ 0) :
    (1 + t) / (1 - t) * mq / (m + (1 + t) / (1 - t) * mq) = mq * (1 + t) / (m * (1 - t) + mq * (1 + t)) := by
  field_simp

/-- For positive al and t and nonzero denominators, the two mixed terms Q(al, 1 − al) and Q(1 − al, al) in the probability of L < t add up to 1 + (1 − dl²)t/(1 − dl²t²), where dl = 1 − 2·al. -/
theorem sum_of_mixed_probability_terms (al t : ℝ) (hal : 0 < al) (ht : 0 < t) (hne : al * (1 - t) + (1 - al) * (1 + t) ≠ 0)
    (hne1 : (1 - al) * (1 - t) + al * (1 + t) ≠ 0) (hne2 : 1 - (1 - 2 * al) ^ 2 * t ^ 2 ≠ 0) :
    (1 - al) * (1 + t) / (al * (1 - t) + (1 - al) * (1 + t)) + al * (1 + t) / ((1 - al) * (1 - t) + al * (1 + t)) = 1 + (1 - (1 - 2 * al) ^ 2) * t / (1 - (1 - 2 * al) ^ 2 * t ^ 2) := by
  grind

/-- In the expression for the probability of L < t, the equal-mean value (1 + t)/2 has weight (1 + dl²)/2, the sum of the mixed terms has weight −(1 − dl²)/4, and the total is divided by dl². For positive t and dl with dl²t² ≠ 1, this equals 1/2 + [t/(4dl²)]·[1 + dl² − (1 − dl²)²/(1 − dl²t²)]. -/
theorem l_distribution_terms_combined (t dl : ℝ) (ht : 0 < t) (hdl : 0 < dl) (hne : 1 - dl ^ 2 * t ^ 2 ≠ 0) :
    ((1 + dl ^ 2) / 2 * (1 + t) / 2 - (1 - dl ^ 2) / 4 * (1 + (1 - dl ^ 2) * t / (1 - dl ^ 2 * t ^ 2))) / dl ^ 2 = 1 / 2 + t / (4 * dl ^ 2) * (1 + dl ^ 2 - (1 - dl ^ 2) ^ 2 / (1 - dl ^ 2 * t ^ 2)) := by
  field_simp
  ring

/-- The numerator of the bracket 1 + dl² − (1 − dl²)²/(1 − dl²t²), taken over the denominator 1 − dl²t², factors as dl²·[3 − dl² − (1 + dl²)t²]. -/
theorem l_distribution_numerator_factors (t dl : ℝ) (ht : 0 < t) (hdl : 0 < dl) :
    (1 + dl ^ 2) * (1 - dl ^ 2 * t ^ 2) - (1 - dl ^ 2) ^ 2 = dl ^ 2 * (3 - dl ^ 2 - (1 + dl ^ 2) * t ^ 2) := by
  ring

/-- For a perfect twin, dl = 0, the formula for C(t) reduces to t(3 − t²)/2. -/
theorem abs_l_distribution_for_perfect_twin (t : ℝ) (ht : 0 < t) (hne : 2 * (1 - 0 ^ 2 * t ^ 2) ≠ 0) :
    t + t * (1 - t ^ 2) * (1 - 0 ^ 2) / (2 * (1 - 0 ^ 2 * t ^ 2)) = t * (3 - t ^ 2) / 2 := by
  ring

/-- For positive dl and v with dl²v ≠ 1, the integrand (1 − v)/(1 − dl²v) that occurs in the mean of |L| splits into 1/dl² − (1 − dl²)/[dl²(1 − dl²v)]. -/
theorem mean_abs_l_integrand_partial_fractions (dl v : ℝ) (hdl : 0 < dl) (hv : 0 < v) (hne : 1 - dl ^ 2 * v ≠ 0)
    (hne1 : dl ^ 2 * (1 - dl ^ 2 * v) ≠ 0) :
    (1 - v) / (1 - dl ^ 2 * v) = 1 / dl ^ 2 - (1 - dl ^ 2) / (dl ^ 2 * (1 - dl ^ 2 * v)) := by
  grind

/-- For al ≠ 1/2, the expression [(1 − al)² + al²]/(1 − 2·al)² equals (1 + 1/dl²)/2, where dl = 1 − 2·al. It is the factor by which detwinning at known al multiplies the variance when I₁ and I₂ have independent errors of equal variance. -/
theorem detwinning_variance_factor_in_terms_of_dl (al : ℝ) (hal : 0 < al) (hne : (1 - 2 * al) ^ 2 ≠ 0) :
    ((1 - al) ^ 2 + al ^ 2) / (1 - 2 * al) ^ 2 = (1 + 1 / (1 - 2 * al) ^ 2) / 2 := by
  grind

/-- Detwinning error-free intensities with a trial fraction alp ≠ 1/2 gives the value [(1 − alp)I₁ − alp·I₂]/(1 − 2·alp). This value minus the true intensity x equals (x − y)(alp − al)/(1 − 2·alp). -/
theorem detwinning_error_from_wrong_twin_fraction (x y al alp : ℝ) (hx : 0 < x) (hy : 0 < y) (hal : 0 < al) (halp : 0 < alp)
    (hne : 1 - 2 * alp ≠ 0) :
    ((1 - alp) * ((1 - al) * x + al * y) - alp * (al * x + (1 - al) * y)) / (1 - 2 * alp) - x = (x - y) * (alp - al) / (1 - 2 * alp) := by
  grind

end AlgebraOfIntensityStatisticsAndDetwinning
